import Mathlib

/-!
# Correlation factor and mass effect in tracer diffusion by vacancies

An impurity tracer in a cubic metal diffuses by exchanging places with a neighbouring vacancy at the rate w. After a jump, the vacancy either reverses it at the rate w or escapes at the rate 2u. After an escape, the next tracer jump has zero mean projection on the last one. At a fixed vacancy probability, the diffusivity is proportional to w·u/(w + u), where u/(w + u) is the correlation factor. Two isotopes a and b of the impurity have the exchange rates wa and wb and share the same u.

In the theorem on doubling, r is the ratio u/wa. In the theorem on temperature, t is the absolute temperature and u/wa = r·exp(−q/t). There r is the constant ratio of the Arrhenius prefactors of u and wa, and q is the activation energy of u minus that of wa, divided by the Boltzmann constant.
-/

open Real

namespace CorrelationFactorAndMassEffectIn

/-- With the mean cosine C = −w/(w + 2u) between successive tracer jumps, the expression (1 + C)/(1 − C) equals u/(w + u). -/
theorem correlation_factor_from_mean_cosine (w u : ℝ) (hw : 0 < w) (hu : 0 < u) :
    (1 - w / (w + 2 * u)) / (1 + w / (w + 2 * u)) = u / (w + u) := by
  field_simp
  ring

/-- The logarithmic derivative of w·u/(w + u), to which the diffusivity is proportional, with respect to ln w at fixed u equals the correlation factor u/(w + u). -/
theorem log_sensitivity_of_diffusivity_eq_correlation_factor (w u : ℝ) (hw : 0 < w) (hu : 0 < u) :
    w * deriv (fun w ↦ log (w * u / (w + u))) w = u / (w + u) := by
  have hder : HasDerivAt (fun w ↦ log (w * u / (w + u))) _ w :=
    (((hasDerivAt_id' _).mul_const u).fun_div ((hasDerivAt_id' _).add_const u) (by positivity)).log (by positivity)
  rw [hder.deriv]
  field_simp
  ring

/-- The ratio of the diffusivities of isotopes a and b, minus one, equals the correlation factor of a times the ratio of their exchange rates minus one. -/
theorem relative_diffusivity_difference_of_two_isotopes (u wa wb : ℝ) (hu : 0 < u) (hwa : 0 < wa) (hwb : 0 < wb) :
    wa * u / (wa + u) / (wb * u / (wb + u)) - 1 = u / (wa + u) * (wa / wb - 1) := by
  field_simp
  ring

/-- When the ratio r of u to the exchange rate of isotope a is doubled, the correlation factor r/(1 + r) of a changes by the factor 2(1 + r)/(1 + 2r). -/
theorem correlation_factor_ratio_for_doubled_escape_rate (r : ℝ) (hr : 0 < r) :
    2 * r / (1 + 2 * r) / (r / (1 + r)) = 2 * (1 + r) / (1 + 2 * r) := by
  field_simp

/-- For u/wa = r·exp(−q/t) with positive q, the derivative of the correlation factor of isotope a with respect to the temperature t is (u/wa)/(1 + u/wa)² · q/t². -/
theorem temperature_derivative_of_correlation_factor (t q r : ℝ) (ht : 0 < t) (hq : 0 < q) (hr : 0 < r) :
    deriv (fun t ↦ r * exp ((-q) / t) / (1 + r * exp ((-q) / t))) t = r * exp ((-q) / t) / (1 + r * exp ((-q) / t)) ^ 2 * q / t ^ 2 := by
  have hder : HasDerivAt (fun t ↦ r * exp ((-q) / t) / (1 + r * exp ((-q) / t))) _ t :=
    (((hasDerivAt_const _ (-q)).fun_div (hasDerivAt_id' _) (by positivity)).exp.const_mul r).fun_div ((((hasDerivAt_const _ (-q)).fun_div (hasDerivAt_id' _) (by positivity)).exp.const_mul r).const_add 1) (by positivity)
  rw [hder.deriv]
  ring

end CorrelationFactorAndMassEffectIn
